import Mathlib

/-!
# Dissipation dilution in a stressed string with clamped ends

A uniform Euler–Bernoulli beam of rectangular cross-section, length L, thickness h, Young's modulus E and density ρ is clamped at both ends under tensile stress s and vibrates in the thickness direction. At small amplitude only bending is lossy, so Q_int/Q, the intrinsic quality factor divided by the mode's quality factor, equals the bending share of the stored energy.

In the theorems, b = (h/L)√(E/(12s)) is the dimensionless bending parameter and n is the mode number, treated as a positive real. The dimensionless frequency is Ω = ωL√(ρ/s), with ω the angular frequency. Two results are taken as premises: Rayleigh's principle gives Q_int/Q = b·d(ln Ω)/db, and for b ≪ 1 and nπb ≪ 1, ln Ω ≈ ln(nπ) + 2b + 2b² + (nπb)²/2 to second order in b.
-/

open Real

namespace DissipationDilutionInAStressedString

/-- For the second-order expansion of ln Ω, b times its derivative with respect to b equals 2b(1 + 2b) + (nπb)². This is the expression for the bending share Q_int/Q, a clamp term plus a distributed bending term. -/
theorem bending_share_from_log_frequency_expansion (b n : ℝ) (hb : 0 < b) (hn : 0 < n) :
    b * deriv (fun b ↦ log (n * π) + 2 * b + 2 * b ^ 2 + (n * π * b) ^ 2 / 2) b = 2 * b * (1 + 2 * b) + (n * π * b) ^ 2 := by
  have hder : HasDerivAt (fun b ↦ log (n * π) + 2 * b + 2 * b ^ 2 + (n * π * b) ^ 2 / 2) _ b :=
    ((((hasDerivAt_id' _).const_mul 2).const_add (log (n * π))).fun_add (((hasDerivAt_id' _).fun_pow 2).const_mul 2)).fun_add ((((hasDerivAt_id' _).const_mul (n * π)).fun_pow 2).div_const 2)
  rw [hder.deriv]
  ring

/-- The ratio of the bending share 2b(1 + 2b) + (nπb)² to its short form 2b + (nπb)² exceeds 1 by 4b²/[2b + (nπb)²]. Equivalently, the short form Q/Q_int ≈ 1/[2b + (nπb)²] lies above 1/[2b(1 + 2b) + (nπb)²] by this relative amount. -/
theorem relative_excess_of_short_form_dilution_factor (b n : ℝ) (hb : 0 < b) (hn : 0 < n) :
    (2 * b * (1 + 2 * b) + (n * π * b) ^ 2) / (2 * b + (n * π * b) ^ 2) - 1 = 4 * b ^ 2 / (2 * b + (n * π * b) ^ 2) := by
  field_simp
  ring

end DissipationDilutionInAStressedString
